import Mathlib

/-!
# Inflow and diffusion at a rotating wafer

A wafer coated with a sparingly soluble copper inhibitor film rotates in a liquid and is treated as an infinite disc. The flow is steady, laminar, incompressible and axisymmetric. Near the wafer, its leading terms are the radial velocity b·r·z and the axial velocity −b·z², where r is the distance from the rotation axis, z is the height above the wafer surface, and b > 0 is the coefficient in these two velocities. The dissolved inhibitor has diffusivity DD and does not react in the liquid. Its concentration c is steady and depends on z alone, so that DD·c″ = −b·z²·c′, with primes for derivatives with respect to z. The exponential exp(−b·z³/(3·DD)) is the concentration gradient c′(z) divided by its value at the wafer, c′(0).
-/

open Real

namespace InflowAndDiffusionAtARotating

/-- The radial velocity b·r·z and the axial velocity −b·z² together satisfy the continuity equation for axisymmetric incompressible flow. -/
theorem near_wall_flow_satisfies_continuity (r z b : ℝ) (hr : 0 < r) (hz : 0 < z) (hb : 0 < b) :
    deriv (fun r ↦ r * (b * r * z)) r / r + deriv (fun z ↦ (-b) * z ^ 2) z = 0 := by
  have hder1 : HasDerivAt (fun r ↦ r * (b * r * z)) _ r :=
    (hasDerivAt_id' _).fun_mul (((hasDerivAt_id' _).const_mul b).mul_const z)
  have hder2 : HasDerivAt (fun z ↦ (-b) * z ^ 2) _ z :=
    ((hasDerivAt_id' _).fun_pow 2).const_mul (-b)
  rw [hder1.deriv, hder2.deriv]
  field_simp
  ring

/-- The relative concentration gradient exp(−b·z³/(3·DD)) satisfies the steady balance of diffusion and convection: DD times its derivative in z equals −b·z² times the relative gradient itself. -/
theorem relative_gradient_satisfies_convection_diffusion (z b DD : ℝ) (hz : 0 < z) (hb : 0 < b) (hDD : 0 < DD) :
    DD * deriv (fun z ↦ exp ((-b) * z ^ 3 / (3 * DD))) z = (-b) * z ^ 2 * exp ((-b) * z ^ 3 / (3 * DD)) := by
  have hder : HasDerivAt (fun z ↦ exp ((-b) * z ^ 3 / (3 * DD))) _ z :=
    ((((hasDerivAt_id' _).fun_pow 3).const_mul (-b)).div_const (3 * DD)).exp
  rw [hder.deriv]
  field_simp
  ring

end InflowAndDiffusionAtARotating
